import Mathlib

/-!
# Secondary extinction in a mosaic crystal plate

A collimated, monochromatic X-ray beam excites one reflection in a plate of small, kinematically scattering mosaic blocks that add in power. Per unit path, each beam transfers the fraction s (σ, at a fixed rocking angle) to the other and loses m (μ) through other processes. Along the path L, incident power P₀ and reflected power P₁ obey the Darwin transfer equations

dP₀/dL = −(m + s)P₀ + sP₁,
±dP₁/dL = sP₀ − (m + s)P₁,

with + in symmetric Laue (transmission) and − in symmetric Bragg (reflection) geometry.

PL0 and PL1 are the Laue powers for unit incident power, with L = depth/cos θ and θ the Bragg angle. In Bragg geometry, b is the reflectivity of a layer's backing, and Rx is the reflectivity of a thick plate at x = s/m. The expressions for powers and reflectivities are taken as given.
-/

open Real

namespace SecondaryExtinctionInAMosaicCrystal

/-- With PL0 = exp(−mL)(1 + exp(−2sL))/2 and PL1 = exp(−mL)(1 − exp(−2sL))/2, the incident power obeys dPL0/dL = −(m + s)PL0 + s·PL1. -/
theorem laue_incident_power_satisfies_transfer_equation (m s L PL0 PL1 : ℝ) (hm : 0 < m) (hs : 0 < s) (hL : 0 < L)
    (ePL0 : PL0 = exp ((-m) * L) * (1 + exp ((-2) * s * L)) / 2)
    (ePL1 : PL1 = exp ((-m) * L) * (1 - exp ((-2) * s * L)) / 2) :
    deriv (fun L ↦ exp ((-m) * L) * (1 + exp ((-2) * s * L)) / 2) L = (-(m + s)) * PL0 + s * PL1 := by
  subst ePL1 ePL0
  have hder : HasDerivAt (fun L ↦ exp ((-m) * L) * (1 + exp ((-2) * s * L)) / 2) _ L :=
    (((hasDerivAt_id' _).const_mul (-m)).exp.fun_mul (((hasDerivAt_id' _).const_mul ((-2) * s)).exp.const_add 1)).div_const 2
  rw [hder.deriv]
  ring

/-- With the same Laue powers, the reflected power obeys dPL1/dL = s·PL0 − (m + s)PL1. -/
theorem laue_reflected_power_satisfies_transfer_equation (m s L PL0 PL1 : ℝ) (hm : 0 < m) (hs : 0 < s) (hL : 0 < L)
    (ePL0 : PL0 = exp ((-m) * L) * (1 + exp ((-2) * s * L)) / 2)
    (ePL1 : PL1 = exp ((-m) * L) * (1 - exp ((-2) * s * L)) / 2) :
    deriv (fun L ↦ exp ((-m) * L) * (1 - exp ((-2) * s * L)) / 2) L = s * PL0 - (m + s) * PL1 := by
  subst ePL1 ePL0
  have hder : HasDerivAt (fun L ↦ exp ((-m) * L) * (1 - exp ((-2) * s * L)) / 2) _ L :=
    (((hasDerivAt_id' _).const_mul (-m)).exp.fun_mul (((hasDerivAt_id' _).const_mul ((-2) * s)).exp.const_sub 1)).div_const 2
  rw [hder.deriv]
  ring

/-- The total power of the two Laue beams obeys d(PL0 + PL1)/dL = −m(PL0 + PL1), with a rate that does not contain s. -/
theorem laue_total_power_decays_at_attenuation_rate (m s L PL0 PL1 : ℝ) (hm : 0 < m) (hs : 0 < s) (hL : 0 < L)
    (ePL0 : PL0 = exp ((-m) * L) * (1 + exp ((-2) * s * L)) / 2)
    (ePL1 : PL1 = exp ((-m) * L) * (1 - exp ((-2) * s * L)) / 2) :
    deriv (fun L ↦ exp ((-m) * L) * (1 + exp ((-2) * s * L)) / 2 + exp ((-m) * L) * (1 - exp ((-2) * s * L)) / 2) L = (-m) * (PL0 + PL1) := by
  subst ePL1 ePL0
  have hder : HasDerivAt (fun L ↦ exp ((-m) * L) * (1 + exp ((-2) * s * L)) / 2 + exp ((-m) * L) * (1 - exp ((-2) * s * L)) / 2) _ L :=
    ((((hasDerivAt_id' _).const_mul (-m)).exp.fun_mul (((hasDerivAt_id' _).const_mul ((-2) * s)).exp.const_add 1)).div_const 2).fun_add ((((hasDerivAt_id' _).const_mul (-m)).exp.fun_mul (((hasDerivAt_id' _).const_mul ((-2) * s)).exp.const_sub 1)).div_const 2)
  rw [hder.deriv]
  ring

/-- The Laue expression for the incident power equals 1 at the entrance face, L = 0. -/
theorem laue_incident_power_is_one_at_entrance (m s : ℝ) (hm : 0 < m) (hs : 0 < s) :
    exp ((-m) * 0) * (1 + exp ((-2) * s * 0)) / 2 = 1 := by
  norm_num

/-- The reflectivity [κb + (s − (m + s)b)T]/[κ + (m + s − sb)T] of a Bragg layer on a backing, with κ = √(m(m + 2s)) and T = tanh(κ·thickness/sin θ), equals the backing reflectivity b at zero thickness. -/
theorem bragg_layer_of_zero_thickness_has_backing_reflectivity (m s b : ℝ) (hm : 0 < m) (hs : 0 < s) (hb : 0 < b)
    (hne : √(m * (m + 2 * s)) + (m + s - s * b) * tanh (√(m * (m + 2 * s)) * 0) ≠ 0) :
    (√(m * (m + 2 * s)) * b + (s - (m + s) * b) * tanh (√(m * (m + 2 * s)) * 0)) / (√(m * (m + 2 * s)) + (m + s - s * b) * tanh (√(m * (m + 2 * s)) * 0)) = b := by
  simp only [Real.sinh_eq, Real.cosh_eq, Real.tanh_eq_sinh_div_cosh]
  field_simp
  ring

/-- For x > 0, the thick-plate reflectivity Rx = x/(1 + x + √(1 + 2x)) also equals (1 + x − √(1 + 2x))/x. -/
theorem thick_bragg_reflectivity_rationalised (x Rx : ℝ) (hx : 0 < x) (eRx : Rx = x / (1 + x + √(1 + 2 * x))) :
    Rx = (1 + x - √(1 + 2 * x)) / x := by
  subst eRx
  grind

/-- The ratio x = s/m is recovered from the thick-plate reflectivity as x = 2Rx/(1 − Rx)². -/
theorem reflection_to_attenuation_ratio_from_thick_bragg_reflectivity (x Rx : ℝ) (hx : 0 < x) (hne : (1 - Rx) ^ 2 ≠ 0) (eRx : Rx = x / (1 + x + √(1 + 2 * x))) :
    2 * Rx / (1 - Rx) ^ 2 = x := by
  subst eRx
  grind

/-- The factor L·exp(−mL), to which the kinematic integrated reflection of a Laue plate with total path L is proportional, has zero derivative with respect to L at L = 1/m. -/
theorem kinematic_laue_reflection_stationary_at_attenuation_length (m : ℝ) (hm : 0 < m) :
    deriv (fun L ↦ L * exp ((-m) * L)) (1 / m) = 0 := by
  have hder : HasDerivAt (fun L ↦ L * exp ((-m) * L)) _ (1 / m) :=
    (hasDerivAt_id' _).fun_mul ((hasDerivAt_id' _).const_mul (-m)).exp
  rw [hder.deriv]
  field_simp
  ring

end SecondaryExtinctionInAMosaicCrystal
